import Mathlib

/-!
# Down-area loss in polishing a step to a target height

A single-material surface has up areas (area fraction r) and down areas, each polished at a rate proportional to local pressure. The mean pressure is Ps, the blanket removal rate Ks. The step, of current height q, falls from H0 to a target Hf. Above the contact height Hc (Hf ≤ Hc < H0) only the up areas carry load, so contact occurs at time r(H0 − Hc)/Ks. The step then decays exponentially with time constant Ts; u is the time since contact. Continuity of the step's rate of decrease gives Ts = r·Hc/Ks.

In the two-site model, springs of stiffness ks per unit area on a rigid backing press on an up site at height zu and a down site at height zd. The mean compression is dl = Ps/ks, and Hc = dl/r. When both springs touch, their unloaded tips would lie dl below the mean surface height.
-/

open Real

namespace DownAreaLossInPolishingA

/-- At the polishing time t = r(H0 − Hc)/Ks + Ts·ln(Hc/Hf), the down-area loss Ks·t − r(H0 − Hf) given by the load balance equals Ks·Ts·ln(Hc/Hf) − r(Hc − Hf), in which H0 does not appear. -/
theorem down_loss_at_target_independent_of_initial_step (r Hc H0 Hf Ks Ts : ℝ) (hr : 0 < r) (hHc : 0 < Hc) (hH0 : 0 < H0) (hHf : 0 < Hf)
    (hKs : 0 < Ks) (hTs : 0 < Ts) :
    Ks * (r * (H0 - Hc) / Ks + Ts * log (Hc / Hf)) - r * (H0 - Hf) = Ks * Ts * log (Hc / Hf) - r * (Hc - Hf) := by
  field_simp
  ring

/-- With the time constant r·Hc/Ks, the down-area loss at the target becomes r(Hc·ln(Hc/Hf) − Hc + Hf), in which the blanket rate does not appear. -/
theorem down_loss_with_slope_matched_time_constant (r Hc Hf Ks : ℝ) (hr : 0 < r) (hHc : 0 < Hc) (hHf : 0 < Hf) (hKs : 0 < Ks) :
    Ks * (r * Hc / Ks) * log (Hc / Hf) - r * (Hc - Hf) = r * (Hc * log (Hc / Hf) - Hc + Hf) := by
  field_simp
  ring

/-- With the unloaded spring tips Ps/ks below the mean surface height, the spring pressure on the up site is Ps + ks(1 − r)(zu − zd). -/
theorem up_site_pressure_with_both_springs_touching (r Ps ks zu zd : ℝ) (hr : 0 < r) (hPs : 0 < Ps) (hks : 0 < ks) :
    ks * (zu - (r * zu + (1 - r) * zd - Ps / ks)) = Ps + ks * (1 - r) * (zu - zd) := by
  field_simp
  ring

/-- With the unloaded spring tips Ps/ks below the mean surface height, the spring pressure on the down site is Ps − ks·r(zu − zd). -/
theorem down_site_pressure_with_both_springs_touching (r Ps ks zu zd : ℝ) (hr : 0 < r) (hPs : 0 < Ps) (hks : 0 < ks) :
    ks * (zd - (r * zu + (1 - r) * zd - Ps / ks)) = Ps - ks * r * (zu - zd) := by
  field_simp
  ring

/-- At step height q, the area-weighted mean of the up-site pressure Ps + ks(1 − r)q and the down-site pressure Ps − ks·r·q is Ps. -/
theorem mean_of_site_pressures_eq_applied_pressure (r Ps ks q : ℝ) (hr : 0 < r) (hPs : 0 < Ps) (hks : 0 < ks) (hq : 0 < q) :
    r * (Ps + ks * (1 - r) * q) + (1 - r) * (Ps - ks * r * q) = Ps := by
  ring

/-- At the contact height Ps/(r·ks), the up-site pressure for two touching springs equals Ps/r, its value when the up site carries the whole load. -/
theorem up_site_bears_whole_load_at_contact_height (r Ps ks : ℝ) (hr : 0 < r) (hPs : 0 < Ps) (hks : 0 < ks) :
    Ps + ks * (1 - r) * (Ps / (r * ks)) = Ps / r := by
  field_simp
  ring

/-- The up-site removal H0 − Hc + Ks·u + (1 − r)Hc(1 − exp(−u·Ks/(r·Hc))) has the derivative Ks(1 + ((1 − r)/r)·exp(−u·Ks/(r·Hc))) with respect to the time u since contact. -/
theorem up_removal_rate_after_contact (r Hc H0 Ks u : ℝ) (hr : 0 < r) (hHc : 0 < Hc) (hH0 : 0 < H0) (hKs : 0 < Ks) (hu : 0 < u) :
    deriv (fun u ↦ H0 - Hc + Ks * u + (1 - r) * Hc * (1 - exp ((-u) * Ks / (r * Hc)))) u = Ks * (1 + (1 - r) * Hc * exp ((-u) * Ks / (r * Hc)) / (r * Hc)) := by
  have hder : HasDerivAt (fun u ↦ H0 - Hc + Ks * u + (1 - r) * Hc * (1 - exp ((-u) * Ks / (r * Hc)))) _ u :=
    (((hasDerivAt_id' _).const_mul Ks).const_add (H0 - Hc)).fun_add (((((hasDerivAt_id' _).fun_neg.mul_const Ks).div_const (r * Hc)).exp.const_sub 1).const_mul ((1 - r) * Hc))
  rw [hder.deriv]
  ring

/-- The down-site removal Ks·u − r·Hc(1 − exp(−u·Ks/(r·Hc))) has the derivative Ks(1 − exp(−u·Ks/(r·Hc))) with respect to the time u since contact. -/
theorem down_removal_rate_after_contact (r Hc Ks u : ℝ) (hr : 0 < r) (hHc : 0 < Hc) (hKs : 0 < Ks) (hu : 0 < u) :
    deriv (fun u ↦ Ks * u - r * Hc * (1 - exp ((-u) * Ks / (r * Hc)))) u = Ks * (1 - exp ((-u) * Ks / (r * Hc))) := by
  have hder : HasDerivAt (fun u ↦ Ks * u - r * Hc * (1 - exp ((-u) * Ks / (r * Hc)))) _ u :=
    ((hasDerivAt_id' _).const_mul Ks).fun_sub (((((hasDerivAt_id' _).fun_neg.mul_const Ks).div_const (r * Hc)).exp.const_sub 1).const_mul (r * Hc))
  rw [hder.deriv]
  field_simp

/-- For the closed-form removals after contact, the step height, H0 minus the up-site removal plus the down-site removal, equals Hc·exp(−u/Ts). -/
theorem removals_give_exponentially_decaying_step (r Hc H0 Ks u Ts : ℝ) (hr : 0 < r) (hHc : 0 < Hc) (hH0 : 0 < H0) (hKs : 0 < Ks)
    (hu : 0 < u) (hTs : 0 < Ts) :
    H0 - (H0 - Hc + Ks * u + (1 - r) * Hc * (1 - exp ((-u) / Ts))) + (Ks * u - r * Hc * (1 - exp ((-u) / Ts))) = Hc * exp ((-u) / Ts) := by
  ring

/-- The area-weighted mean of the closed-form removals after contact equals the blanket rate Ks times the total polishing time r(H0 − Hc)/Ks + u. -/
theorem removals_satisfy_load_balance (r Hc H0 Ks u Ts : ℝ) (hr : 0 < r) (hHc : 0 < Hc) (hH0 : 0 < H0) (hKs : 0 < Ks)
    (hu : 0 < u) (hTs : 0 < Ts) :
    r * (H0 - Hc + Ks * u + (1 - r) * Hc * (1 - exp ((-u) / Ts))) + (1 - r) * (Ks * u - r * Hc * (1 - exp ((-u) / Ts))) = Ks * (r * (H0 - Hc) / Ks + u) := by
  field_simp
  ring

/-- For two touching springs of stiffness Ps/(r·Hc) at step height q, the down-site pressure divided by the nonzero difference between the up-site and down-site pressures equals r(Hc/q − 1). -/
theorem down_pressure_over_pressure_difference (r Hc Ps q : ℝ) (hr : 0 < r) (hHc : 0 < Hc) (hPs : 0 < Ps) (hq : 0 < q)
    (hne : Ps + Ps / (r * Hc) * (1 - r) * q - (Ps - Ps / (r * Hc) * r * q) ≠ 0) :
    (Ps - Ps / (r * Hc) * r * q) / (Ps + Ps / (r * Hc) * (1 - r) * q - (Ps - Ps / (r * Hc) * r * q)) = r * (Hc / q - 1) := by
  grind

/-- At fixed mean compression dl and target Hf, the down-area loss dl·ln(dl/(r·Hf)) − dl + r·Hf has the derivative −(dl/r − Hf) with respect to the up-area fraction r, where dl/r is the contact height. -/
theorem down_loss_derivative_in_pattern_density (r Hf dl : ℝ) (hr : 0 < r) (hHf : 0 < Hf) (hdl : 0 < dl) :
    deriv (fun r ↦ dl * log (dl / (r * Hf)) - dl + r * Hf) r = -(dl / r - Hf) := by
  have hder : HasDerivAt (fun r ↦ dl * log (dl / (r * Hf)) - dl + r * Hf) _ r :=
    (((((hasDerivAt_const _ dl).fun_div ((hasDerivAt_id' _).mul_const Hf) (by positivity)).log (by positivity)).const_mul dl).sub_const dl).fun_add ((hasDerivAt_id' _).mul_const Hf)
  rw [hder.deriv]
  field_simp
  ring

end DownAreaLossInPolishingA
